import Mathlib

/-!
# Spin adaptation of a closed-to-virtual excitation in open-shell TDA: doublet splitting and projected norm

An electron is excited from closed orbital i to virtual orbital a of a high-spin reference with spin s. The Hamiltonian is spin-free; orbitals are real and restricted.

With one open orbital t, k=(ia|ai), ki=(it|ti) and ka=(at|ta) are exchange integrals, kap=(ki+ka)/2 and et=(ki−ka)/2. The spin-adapted 2×2 doublet block has diagonal elements D±(k−kap), with D their mean, and coupling √3·et; rho2 is the square of half its eigenvalue splitting.

With 2s open orbitals, a state of spin projection s is described by the amplitudes for finding its single down spin in each singly occupied orbital. The unadapted triplet-coupled excitation has amplitude 1/√2 on i and a, and zero elsewhere. Projecting out the uniform vector (spin s+1) leaves amplitude yi on both i and a, and yt on each open orbital; ynorm is this remainder's squared norm.
-/

open Real

namespace SpinAdaptationOfAClosedTo

/-- For positive exchange integrals, the squared half-splitting of the doublets, (k − kap)² + 3·et², equals the symmetric expression k² + ki² + ka² − k·ki − k·ka − ki·ka. -/
theorem doublet_half_splitting_sq_symmetric_form (k ki ka et kap rho2 : ℝ) (hk : 0 < k) (hki : 0 < ki) (hka : 0 < ka)
    (eet : et = (ki - ka) / 2) (ekap : kap = (ki + ka) / 2)
    (erho2 : rho2 = k ^ 2 + ki ^ 2 + ka ^ 2 - k * ki - k * ka - ki * ka) :
    (k - kap) ^ 2 + 3 * et ^ 2 = rho2 := by
  subst erho2 ekap eet
  ring

/-- For s > 0, the projected amplitudes yi = 1/√2 − √2/(2s + 2) and yt = −√2/(2s + 2) have squared norm 2·yi² + 2s·yt² = s/(s + 1). -/
theorem spin_projected_excitation_norm_sq (s yi yt ynorm : ℝ) (hs : 0 < s) (eyi : yi = 1 / √2 - √2 / (2 * s + 2))
    (eyt : yt = (-√2) / (2 * s + 2)) (eynorm : ynorm = 2 * yi ^ 2 + 2 * s * yt ^ 2) :
    ynorm = s / (s + 1) := by
  subst eynorm eyt eyi
  grind

end SpinAdaptationOfAClosedTo
